import Mathlib

/-!
# Etch yield under a sinusoidal ion-energy spread: sensitivity of threshold and width

An ion of energy ε removes on average A(√ε − √Eth) silicon atoms above the threshold Eth, with A and Eth constant. At constant ion flux, an rf bias makes ε = Em + (Wd/2) sin φ, with φ uniformly distributed. Em is the mean energy and Wd the full width from lowest to highest energy; the whole swing lies above threshold. To second order in Wd, the spread changes the average of √ε by −Wd²/(64 Em^(3/2)).

With a fixed energy scale E*, z = Em/E* and w = Wd/E*, the second-order mean yield is b1·√z − b2 − b3·z^(−3/2), where b1 = A√E*, b2 = A√Eth and b3 = b1·w²/64. The threshold and width follow from these fit parameters as Eth/E* = (b2/b1)² and w = 8√(b3/b1). The theorems take Em, Wd, b1, b2 and b3 positive.
-/

open Real

namespace EtchYieldUnderASinusoidalIon

/-- At fixed b1, the derivative with respect to b2 of the logarithm of the scaled threshold energy Eth/E* = (b2/b1)² is 2/b2. -/
theorem deriv_log_scaled_threshold_wrt_b2 (b1 b2 : ℝ) (hb1 : 0 < b1) (hb2 : 0 < b2) :
    deriv (fun b2 ↦ log ((b2 / b1) ^ 2)) b2 = 2 / b2 := by
  have hder : HasDerivAt (fun b2 ↦ log ((b2 / b1) ^ 2)) _ b2 :=
    (((hasDerivAt_id' _).div_const b1).fun_pow 2).log (by positivity)
  rw [hder.deriv]
  grind

/-- At fixed b1, the derivative of the scaled width w = 8√(b3/b1) with respect to the loss coefficient b3 is 32/(b1·w). -/
theorem deriv_scaled_width_wrt_b3 (b1 b3 : ℝ) (hb1 : 0 < b1) (hb3 : 0 < b3) :
    deriv (fun b3 ↦ 8 * √(b3 / b1)) b3 = 32 / (b1 * 8 * √(b3 / b1)) := by
  have hder : HasDerivAt (fun b3 ↦ 8 * √(b3 / b1)) _ b3 :=
    (((hasDerivAt_id' _).div_const b1).sqrt (by positivity)).const_mul 8
  rw [hder.deriv]
  ring

/-- The first-order change of √Em under a mean-energy offset of −Wd²/(32 Em) equals −Wd²/(64 Em^(3/2)), the second-order term that the spread contributes to the average of √ε. -/
theorem linearized_energy_offset_matches_second_order_spread_term (Em Wd : ℝ) (hEm : 0 < Em) (hWd : 0 < Wd) :
    deriv (fun Em ↦ √Em) Em * ((-Wd ^ 2) / (32 * Em)) = (-Wd ^ 2) / (64 * (√Em) ^ 3) := by
  have hder : HasDerivAt (fun Em ↦ √Em) _ Em :=
    (hasDerivAt_id' _).sqrt (by positivity)
  rw [hder.deriv]
  field_simp
  rw [Real.sq_sqrt (by positivity)]
  ring

end EtchYieldUnderASinusoidalIon
